import Mathlib

/-!
# Potential and current in the sheet under a transistor contact

In a staggered thin-film transistor, current flows in a thin conducting sheet and crosses the film vertically to the source metal. The state is steady and uniform along the width, the metal is at zero potential, and the sheet is ohmic. Under the contact, the vertical current density is the local sheet potential divided by rv.

x is the distance along the sheet from the contact edge facing the channel, and dd is the length of the overlap between contact and gate, where the sheet ends. Rs is the constant sheet resistance, rv the constant specific contact resistance (resistance times area), and w the channel width. i0 is the sheet current entering at x = 0, and LTs = √(rv/Rs) is the transfer length. Ix is the sheet current at x, positive towards increasing x, and Vx is the sheet potential at x relative to the metal.
-/

open Real

namespace PotentialAndCurrentInTheSheet

/-- The derivative of the hyperbolic-cosine potential profile with respect to x is −Rs/w times the sheet current Ix given by the hyperbolic-sine profile. -/
theorem sheet_potential_profile_satisfies_ohms_law (x dd Rs rv w i0 LTs Ix : ℝ) (hx : 0 < x) (hdd : 0 < dd) (hRs : 0 < Rs) (hrv : 0 < rv)
    (hw : 0 < w) (hi0 : 0 < i0) (eLTs : LTs = √(rv / Rs))
    (eIx : Ix = i0 * sinh ((dd - x) / LTs) / sinh (dd / LTs)) :
    deriv (fun x ↦ Rs * √(rv / Rs) * i0 / w * cosh ((dd - x) / √(rv / Rs)) / sinh (dd / √(rv / Rs))) x = (-Rs) * Ix / w := by
  subst eIx eLTs
  have hder : HasDerivAt (fun x ↦ Rs * √(rv / Rs) * i0 / w * cosh ((dd - x) / √(rv / Rs)) / sinh (dd / √(rv / Rs))) _ x :=
    ((((hasDerivAt_id' _).const_sub dd).div_const (√(rv / Rs))).cosh.const_mul (Rs * √(rv / Rs) * i0 / w)).div_const (sinh (dd / √(rv / Rs)))
  rw [hder.deriv]
  field_simp

/-- The derivative of the hyperbolic-sine current profile with respect to x is −w/rv times the sheet potential Vx given by the hyperbolic-cosine profile. The sheet current thus changes along x as the vertical current to the metal requires. -/
theorem sheet_current_profile_satisfies_current_balance (x dd Rs rv w i0 LTs Vx : ℝ) (hx : 0 < x) (hdd : 0 < dd) (hRs : 0 < Rs) (hrv : 0 < rv)
    (hw : 0 < w) (hi0 : 0 < i0) (eLTs : LTs = √(rv / Rs))
    (eVx : Vx = Rs * LTs * i0 / w * cosh ((dd - x) / LTs) / sinh (dd / LTs)) :
    deriv (fun x ↦ i0 * sinh ((dd - x) / √(rv / Rs)) / sinh (dd / √(rv / Rs))) x = (-w) * Vx / rv := by
  subst eVx eLTs
  have hder : HasDerivAt (fun x ↦ i0 * sinh ((dd - x) / √(rv / Rs)) / sinh (dd / √(rv / Rs))) _ x :=
    ((((hasDerivAt_id' _).const_sub dd).div_const (√(rv / Rs))).sinh.const_mul i0).div_const (sinh (dd / √(rv / Rs)))
  rw [hder.deriv]
  grind

/-- The current profile vanishes at the outer end of the overlap, x = dd. -/
theorem sheet_current_zero_at_outer_end (dd Rs rv i0 : ℝ) (hdd : 0 < dd) (hRs : 0 < Rs) (hrv : 0 < rv) (hi0 : 0 < i0) :
    i0 * sinh ((dd - dd) / √(rv / Rs)) / sinh (dd / √(rv / Rs)) = 0 := by
  norm_num

/-- At the contact edge facing the channel, x = 0, the current profile equals the entering current i0. -/
theorem sheet_current_at_channel_edge_eq_entering_current (dd Rs rv i0 : ℝ) (hdd : 0 < dd) (hRs : 0 < Rs) (hrv : 0 < rv) (hi0 : 0 < i0) :
    i0 * sinh ((dd - 0) / √(rv / Rs)) / sinh (dd / √(rv / Rs)) = i0 := by
  field_simp
  ring

end PotentialAndCurrentInTheSheet
